import Mathlib

/-!
# Longitudinal conductivity of a Weyl semimetal from the chiral anomaly

Independent electrons of charge q = −e occupy two Weyl nodes, R and L, in parallel electric and magnetic fields E and B. Each node equilibrates much faster than the intervalley time τ. The zeroth Landau levels give a signed count G = qB/(2πħ) of chiral pairs per area. In linear response, the density imbalance is pumped at rate GqE/(πħ), the current density is Gqμ₅/(πħ) with μ₅ = (μ_R−μ_L)/2, and the steady conductivity is σ = G²e²τ/(2π²ħ²g). One node's density of states g is taken as (μ²+π²(k_BT)²/3)/(2π²ħ³v³) at weak field (ħeBv²/μ ≪ k_BT ≪ μ) and |G|/(2πħv) in the quantum limit.

All variables are positive: hb is ħ, ee the elementary charge e, BB the field B, vv the Weyl velocity v, tt the time τ, mm the chemical potential μ measured from the nodes, and th the thermal energy k_BT.
-/

open Real

namespace LongitudinalConductivityOfAWeylSemimetal

/-- For q = −e and G = qB/(2πħ), the coefficient Gq/(πħ), which multiplies E in the pumping rate and μ₅ in the current density, equals e²B/(2π²ħ²). -/
theorem chiral_anomaly_coefficient (hb ee BB : ℝ) (hhb : 0 < hb) (hee : 0 < ee) (hBB : 0 < BB) :
    (-ee) * BB / (2 * π * hb) * (-ee) / (π * hb) = ee ^ 2 * BB / (2 * π ^ 2 * hb ^ 2) := by
  ring

/-- With |G| = eB/(2πħ) and the weak-field density of states g = (μ² + π²(k_BT)²/3)/(2π²ħ³v³), the conductivity G²e²τ/(2π²ħ²g) equals e⁴v³τB²/(4π²ħ(μ² + π²(k_BT)²/3)). -/
theorem weak_field_conductivity_quadratic_in_field (hb ee vv tt BB mm th : ℝ) (hhb : 0 < hb) (hee : 0 < ee) (hvv : 0 < vv) (htt : 0 < tt)
    (hBB : 0 < BB) (hmm : 0 < mm) (hth : 0 < th) :
    (ee * BB / (2 * π * hb)) ^ 2 * ee ^ 2 * tt / (2 * π ^ 2 * hb ^ 2 * ((mm ^ 2 + π ^ 2 * th ^ 2 / 3) / (2 * π ^ 2 * hb ^ 3 * vv ^ 3))) = ee ^ 4 * vv ^ 3 * tt * BB ^ 2 / (4 * π ^ 2 * hb * (mm ^ 2 + π ^ 2 * th ^ 2 / 3)) := by
  field_simp
  ring

/-- With |G| = eB/(2πħ) and the quantum-limit density of states g = |G|/(2πħv), the conductivity G²e²τ/(2π²ħ²g) equals e³vτB/(2π²ħ²). -/
theorem quantum_limit_conductivity_linear_in_field (hb ee vv tt BB : ℝ) (hhb : 0 < hb) (hee : 0 < ee) (hvv : 0 < vv) (htt : 0 < tt)
    (hBB : 0 < BB) :
    (ee * BB / (2 * π * hb)) ^ 2 * ee ^ 2 * tt / (2 * π ^ 2 * hb ^ 2 * (ee * BB / (2 * π * hb) / (2 * π * hb * vv))) = ee ^ 3 * vv * tt * BB / (2 * π ^ 2 * hb ^ 2) := by
  field_simp

end LongitudinalConductivityOfAWeylSemimetal
